import Mathlib

/-!
# The London profile of a superconducting film and the sensitivity of the Swihart velocity

Two wide superconducting films separated by a lossless dielectric of thickness s form a transmission line. Premises: long wavelength, linear response well below the gap, no magnetic field behind the films.

A film has thickness dd and penetration depth ll; zz is the depth from its dielectric face. With current I and width w, its vector potential is −(μ₀I/w)·a(zz), where a′(0) = −1 and a′(dd) = 0 (primes denote d/dzz). The value a(0) is the film's inductive depth. For a local (London) supercurrent, a(zz) = ll·cosh((dd − zz)/ll)/sinh(dd/ll). The symbol gs is coth(dd/ll).

The wave velocity is proportional to 1/√S, where S is s plus both inductive depths. SS is S for local films, which gives the Swihart velocity. If the sum of the inductive depths changes by bb, for instance through nonlocality, the velocity divided by the Swihart velocity is √(SS/(SS + bb)).
-/

open Real

namespace TheLondonProfileOfASuperconducting

/-- The London profile has derivative −1 with respect to depth at the dielectric face, zz = 0. -/
theorem london_profile_slope_at_dielectric_face (dd ll : ℝ) (hdd : 0 < dd) (hll : 0 < ll) :
    deriv (fun zz ↦ ll * (1 / sinh (dd / ll)) * cosh ((dd - zz) / ll)) 0 = -1 := by
  have hder : HasDerivAt (fun zz ↦ ll * (1 / sinh (dd / ll)) * cosh ((dd - zz) / ll)) _ 0 :=
    (((hasDerivAt_id' _).const_sub dd).div_const ll).cosh.const_mul (ll * (1 / sinh (dd / ll)))
  rw [hder.deriv]
  field_simp
  ring

/-- The London profile has derivative zero with respect to depth at the outer face, zz = dd. -/
theorem london_profile_slope_vanishes_at_outer_face (dd ll : ℝ) (hdd : 0 < dd) (hll : 0 < ll) :
    deriv (fun zz ↦ ll * (1 / sinh (dd / ll)) * cosh ((dd - zz) / ll)) dd = 0 := by
  have hder : HasDerivAt (fun zz ↦ ll * (1 / sinh (dd / ll)) * cosh ((dd - zz) / ll)) _ dd :=
    (((hasDerivAt_id' _).const_sub dd).div_const ll).cosh.const_mul (ll * (1 / sinh (dd / ll)))
  rw [hder.deriv]
  norm_num

/-- The value of the London profile at the dielectric face, the local inductive depth, is ll·coth(dd/ll). -/
theorem london_inductive_depth_eq_penetration_depth_mul_coth (dd ll gs : ℝ) (hdd : 0 < dd) (hll : 0 < ll) (egs : gs = cosh (dd / ll) / sinh (dd / ll)) :
    ll * (1 / sinh (dd / ll)) * cosh ((dd - 0) / ll) = ll * gs := by
  subst egs
  ring

/-- The ratio √(SS/(SS + bb)) of the velocity to the Swihart velocity has derivative −1/(2·SS) with respect to the added inductive depth bb at bb = 0. -/
theorem velocity_ratio_derivative_in_added_inductive_depth (SS : ℝ) (hSS : 0 < SS) (hne : SS + 0 ≠ 0) :
    deriv (fun bb ↦ √(SS / (SS + bb))) 0 = (-1) / (2 * SS) := by
  have hder : HasDerivAt (fun bb ↦ √(SS / (SS + bb))) _ 0 :=
    ((hasDerivAt_const _ SS).fun_div ((hasDerivAt_id' _).const_add SS) (by positivity)).sqrt (by positivity)
  rw [hder.deriv]
  grind

end TheLondonProfileOfASuperconducting
